import Mathlib

/-!
# Misfit threshold for the relaxation of a strained film by partial dislocations

A film of thickness hs with tensile misfit fs lies on a semi-infinite substrate. Both are linear and isotropic, with shear modulus ms, Poisson ratio nv and first Lamé constant lame. Ms is the biaxial modulus, ezz the coherent film's strain normal to the traction-free surface. Two perpendicular families of interfacial partial dislocations, each with density rho (inverse spacing) and in-plane edge Burgers component bx, relieve the misfit. Each line trails a stacking fault of energy gs per area, inclined by ph to the surface. Wbulk is the mean-strain energy plus fault energy per unit surface area, excluding the periodic elastic field; fst is the threshold misfit. The periodic field's Fourier mode mm has wavenumber ks = 2π·mm·rho. Its Airy function follows from the Green function G of (∂²/∂s1² − ks²)², with depth s1 and source depth s2, written for s1 ≤ s2.
-/

open Real

namespace MisfitThresholdForTheRelaxationOf

/-- With both in-plane strains equal to fs and ezz = −2·nv·fs/(1 − nv), the two terms of Hooke's law for the stress normal to the surface cancel. -/
theorem normal_stress_vanishes_in_coherent_film (ms fs nv ezz lame : ℝ) (hms : 0 < ms) (hfs : 0 < fs) (hnv : 0 < nv) (hne : 1 - nv ≠ 0)
    (hne1 : 1 - 2 * nv ≠ 0) (eezz : ezz = (-2) * nv * fs / (1 - nv))
    (elame : lame = 2 * ms * nv / (1 - 2 * nv)) :
    lame * (2 * fs + ezz) = (-2) * ms * ezz := by
  subst elame eezz
  field_simp
  ring

/-- For the strains of the coherent film, Hooke's law gives the in-plane stress Ms·fs, with Ms = 2·ms·(1 + nv)/(1 − nv). -/
theorem in_plane_stress_eq_biaxial_modulus_mul_misfit (ms fs nv Ms ezz lame : ℝ) (hms : 0 < ms) (hfs : 0 < fs) (hnv : 0 < nv)
    (hne : 1 - nv ≠ 0) (hne1 : 1 - 2 * nv ≠ 0) (eMs : Ms = 2 * ms * (1 + nv) / (1 - nv))
    (eezz : ezz = (-2) * nv * fs / (1 - nv)) (elame : lame = 2 * ms * nv / (1 - 2 * nv)) :
    lame * (2 * fs + ezz) + 2 * ms * fs = Ms * fs := by
  subst elame eezz eMs
  field_simp
  ring

/-- The Green function G is zero at the free surface s1 = 0. -/
theorem green_function_vanishes_at_surface (ks s2 : ℝ) (hks : 0 < ks) (hs2 : 0 < s2) :
    ((1 + ks * (s2 - 0)) * exp ((-ks) * (s2 - 0)) - (1 + ks * (0 + s2) + 2 * ks ^ 2 * 0 * s2) * exp ((-ks) * (0 + s2))) / (4 * ks ^ 3) + 1 = 1 := by
  ring

/-- The derivative of G with respect to the depth s1 is zero at the free surface s1 = 0. -/
theorem green_function_slope_vanishes_at_surface (ks s2 : ℝ) (hks : 0 < ks) (hs2 : 0 < s2) :
    deriv (fun s1 ↦ ((1 + ks * (s2 - s1)) * exp ((-ks) * (s2 - s1)) - (1 + ks * (s1 + s2) + 2 * ks ^ 2 * s1 * s2) * exp ((-ks) * (s1 + s2))) / (4 * ks ^ 3)) 0 + 1 = 1 := by
  have hder : HasDerivAt (fun s1 ↦ ((1 + ks * (s2 - s1)) * exp ((-ks) * (s2 - s1)) - (1 + ks * (s1 + s2) + 2 * ks ^ 2 * s1 * s2) * exp ((-ks) * (s1 + s2))) / (4 * ks ^ 3)) _ 0 :=
    ((((((hasDerivAt_id' _).const_sub s2).const_mul ks).const_add 1).fun_mul (((hasDerivAt_id' _).const_sub s2).const_mul (-ks)).exp).fun_sub ((((((hasDerivAt_id' _).add_const s2).const_mul ks).const_add 1).fun_add (((hasDerivAt_id' _).const_mul (2 * ks ^ 2)).mul_const s2)).fun_mul (((hasDerivAt_id' _).add_const s2).const_mul (-ks)).exp)).div_const (4 * ks ^ 3)
  rw [hder.deriv]
  ring

/-- The energy prefactor of an edge mode, (Y·rho²/2)/(4·ks) with Y = 2·ms/(1 − nv) and ks = 2π·mm·rho, doubled for the modes ±ks, equals rho·C/mm, where C = ms/[4π(1 − nv)]. -/
theorem edge_mode_energy_prefactor (ms rho mm nv : ℝ) (hms : 0 < ms) (hrho : 0 < rho) (hmm : 0 < mm) (hnv : 0 < nv)
    (hne : 1 - nv ≠ 0) (hne1 : 4 * π * (1 - nv) * mm ≠ 0) :
    2 * (2 * ms / (1 - nv)) * rho ^ 2 / 2 / (4 * 2 * π * mm * rho) = rho * ms / (4 * π * (1 - nv) * mm) := by
  field_simp

/-- The energy prefactor of a screw mode, (ms·rho²/2)/(2·ks) with ks = 2π·mm·rho, doubled for the modes ±ks, equals rho·(1 − nv)·C/mm, where C = ms/[4π(1 − nv)]. -/
theorem screw_mode_energy_prefactor (ms rho mm nv : ℝ) (hms : 0 < ms) (hrho : 0 < rho) (hmm : 0 < mm) (hnv : 0 < nv)
    (hne : 4 * π * (1 - nv) * mm ≠ 0) :
    2 * (ms * rho ^ 2 / 2) / (2 * 2 * π * mm * rho) = rho * (1 - nv) * ms / (4 * π * (1 - nv) * mm) := by
  grind

/-- The mean-strain plus fault energy Wbulk differs from the coherent film's energy Ms·hs·fs² by −2·rho·Ms·bx·hs·(fs − fst) + Ms·hs·rho²·bx², where fst = gs·(1 − nv)/[2·ms·(1 + nv)·bx·sin ph]. -/
theorem bulk_energy_change_in_terms_of_threshold_misfit (ms fs gs hs rho bx nv ph Ms Wbulk fst : ℝ) (hms : 0 < ms) (hfs : 0 < fs) (hgs : 0 < gs)
    (hhs : 0 < hs) (hrho : 0 < rho) (hbx : 0 < bx) (hnv : 0 < nv) (hph : 0 < ph)
    (hne : 1 - nv ≠ 0) (hne1 : sin ph ≠ 0) (hne2 : 2 * ms * (1 + nv) * bx * sin ph ≠ 0)
    (eMs : Ms = 2 * ms * (1 + nv) / (1 - nv))
    (eWbulk : Wbulk = Ms * hs * (fs - rho * bx) ^ 2 + 2 * rho * gs * hs / sin ph)
    (efst : fst = gs * (1 - nv) / (2 * ms * (1 + nv) * bx * sin ph)) :
    Wbulk - Ms * hs * fs ^ 2 = (-2) * rho * Ms * bx * hs * (fs - fst) + Ms * hs * rho ^ 2 * bx ^ 2 := by
  subst efst eWbulk eMs
  field_simp
  ring

/-- The derivative of the mean-strain plus fault energy with respect to the density rho vanishes at rho = (fs − fst)/bx. -/
theorem bulk_energy_stationary_at_excess_misfit_over_bx (ms fs gs hs bx nv ph fst : ℝ) (hms : 0 < ms) (hfs : 0 < fs) (hgs : 0 < gs)
    (hhs : 0 < hs) (hbx : 0 < bx) (hnv : 0 < nv) (hph : 0 < ph)
    (hne : 2 * ms * (1 + nv) * bx * sin ph ≠ 0) (hne1 : 1 - nv ≠ 0) (hne2 : sin ph ≠ 0)
    (efst : fst = gs * (1 - nv) / (2 * ms * (1 + nv) * bx * sin ph)) :
    deriv (fun rho ↦ 2 * ms * (1 + nv) / (1 - nv) * hs * (fs - rho * bx) ^ 2 + 2 * rho * gs * hs / sin ph) ((fs - fst) / bx) + 1 = 1 := by
  subst efst
  have hder : HasDerivAt (fun rho ↦ 2 * ms * (1 + nv) / (1 - nv) * hs * (fs - rho * bx) ^ 2 + 2 * rho * gs * hs / sin ph) _ ((fs - gs * (1 - nv) / (2 * ms * (1 + nv) * bx * sin ph)) / bx) :=
    (((((hasDerivAt_id' _).mul_const bx).const_sub fs).fun_pow 2).const_mul (2 * ms * (1 + nv) / (1 - nv) * hs)).fun_add (((((hasDerivAt_id' _).const_mul 2).mul_const gs).mul_const hs).div_const (sin ph))
  rw [hder.deriv]
  grind

/-- At rho = (fs − fst)/bx, the mean-strain plus fault energy minus the coherent film's energy equals −Ms·hs·(fs − fst)². -/
theorem bulk_energy_change_at_stationary_density (ms fs gs hs bx nv ph Ms fst : ℝ) (hms : 0 < ms) (hfs : 0 < fs) (hgs : 0 < gs)
    (hhs : 0 < hs) (hbx : 0 < bx) (hnv : 0 < nv) (hph : 0 < ph) (hne : 1 - nv ≠ 0)
    (hne1 : 2 * ms * (1 + nv) * bx * sin ph ≠ 0) (hne2 : sin ph ≠ 0)
    (eMs : Ms = 2 * ms * (1 + nv) / (1 - nv))
    (efst : fst = gs * (1 - nv) / (2 * ms * (1 + nv) * bx * sin ph)) :
    2 * ms * (1 + nv) / (1 - nv) * hs * (fs - (fs - fst) / bx * bx) ^ 2 + 2 * ((fs - fst) / bx) * gs * hs / sin ph - Ms * hs * fs ^ 2 = (-Ms) * hs * (fs - fst) ^ 2 := by
  subst efst eMs
  field_simp
  ring

end MisfitThresholdForTheRelaxationOf
